# First-order response of the density matrix with a moving overlap, for distinct levels

Let $H(t)$ and $S(t)$ be the Hamiltonian and overlap matrices of a system that depends on a real parameter $t$. The columns $\psi_k$ of the square matrix $\Psi(t)$ are all its orbitals, empty ones included, with $H\psi_k=e_kS\psi_k$ and $\Psi^\dagger S\Psi=1$. If $H$, $S$ and $\Psi$ are differentiable at $x$, the levels $e_k(x)$ are distinct, and the occupation function $f$ is differentiable at each of them, then $P=\sum_k f(e_k)\,\psi_k\psi_k^\dagger$ has the derivative $P'=\Psi C\Psi^\dagger$ at $x$, where

$$C_{mk}=\frac{(f_k-f_m)H^1_{mk}-(f_ke_k-f_me_m)S^1_{mk}}{e_k-e_m}\quad(m\ne k),$$

$$C_{kk}=f'_kH^1_{kk}-(f_k+e_kf'_k)S^1_{kk}.$$

Here $f_k=f(e_k)$, $f'_k=f'(e_k)$, $H^1=\Psi^\dagger H'\Psi$ and $S^1=\Psi^\dagger S'\Psi$, all taken at $x$. In PAW and ultrasoft calculations the overlap moves with the atoms. Once the full $H'$ is known, including the self-consistent change of the potential, the formula gives the response of the pseudo density matrix to one such displacement, in a finite fixed basis and with $f$ held fixed. In a self-consistent calculation $H'$ itself depends on $P'$, so the two are solved for together.

## Orbitals, density matrix and coefficients

```lean
import Mathlib

open Matrix Topology

namespace OverlapDensityResponse

noncomputable section

variable {n : Type*} [Fintype n] [DecidableEq n]
```

The index set `n` is finite and of any size. It labels both basis functions and orbitals, so $\Psi$ is square and contains all the orbitals, empty ones included.

```lean
/-- The matrix-valued function `A` of a real parameter has the entrywise derivative `A'` at `x`. -/
def MatHasDerivAt (A : ℝ → Matrix n n ℂ) (A' : Matrix n n ℂ) (x : ℝ) : Prop :=
  ∀ i j, HasDerivAt (fun t => A t i j) (A' i j) x
```

`MatHasDerivAt A A' x` says that every entry of $A(t)$ has the corresponding entry of $A'$ as its derivative at $x$. The prime in `A'` is part of a name; the derivative is a separate matrix, tied to $A$ by this statement.

```lean
/-- The columns of `Ψ` are S-orthonormal solutions of the generalized eigenvalue problem
`H ψ_k = e_k S ψ_k` with real energies `e_k`. -/
structure IsEigenbasis (H S Ψ : Matrix n n ℂ) (e : n → ℝ) : Prop where
  ortho : Ψᴴ * S * Ψ = 1
  eigen : H * Ψ = S * Ψ * diagonal (fun k => (e k : ℂ))
```

`IsEigenbasis` collects the two relations $\Psi^\dagger S\Psi=1$ and $H\Psi=S\Psi E$, with $E=\mathrm{diag}(e_k)$. The symbol `ᴴ` is the adjoint. The energies are real by their type, `n → ℝ`.

```lean
/-- The matrix elements `ψ_m† A ψ_k` of an operator between the orbitals. -/
def inBasis (Ψ A : Matrix n n ℂ) : Matrix n n ℂ := Ψᴴ * A * Ψ
```

This is the matrix of elements $\psi_m^\dagger A\psi_k$. Applied to $H'$ and $S'$, it gives $H^1$ and $S^1$.

```lean
/-- The density matrix `∑ f(e_k) ψ_k ψ_k†` with occupation function `f`. -/
def density (f : ℝ → ℝ) (Ψ : Matrix n n ℂ) (e : n → ℝ) : Matrix n n ℂ :=
  ∑ k, (f (e k) : ℂ) • vecMulVec (fun i => Ψ i k) (fun j => star (Ψ j k))
```

This is $P$, with `vecMulVec` forming the outer product $\psi_k\psi_k^\dagger$. The function $f$ does not depend on $t$, which stands for a fixed temperature and chemical potential. A Fermi level that shifts to conserve the electron number would add a term that is absent here.

```lean
/-- The response coefficients built from the perturbations `h` of the Hamiltonian and `s` of the
overlap: divided differences of `f(ε)` and `ε f(ε)` off the diagonal, the corresponding derivatives
on it. -/
def responseCoeff (f : ℝ → ℝ) (e : n → ℝ) (h s : Matrix n n ℂ) : Matrix n n ℂ :=
  Matrix.of fun m k =>
    if m = k then
      ((deriv f (e k) : ℝ) : ℂ) * h k k
        - ((f (e k) : ℂ) + e k * (deriv f (e k) : ℝ)) * s k k
    else
      (((f (e k) : ℂ) - f (e m)) * h m k - ((f (e k) : ℂ) * e k - f (e m) * e m) * s m k)
        / ((e k : ℂ) - e m)
```

These are the coefficients $C_{mk}$ from the opening, with `h` for $H^1$, `s` for $S^1$ and `deriv f` for $f'$.

## Consequences of the eigenbasis relations

```lean
omit [DecidableEq n] in
/-- Product rule for matrix-valued functions. -/
theorem MatHasDerivAt.mul {A B : ℝ → Matrix n n ℂ} {A' B' : Matrix n n ℂ} {x : ℝ}
    (hA : MatHasDerivAt A A' x) (hB : MatHasDerivAt B B' x) :
    MatHasDerivAt (fun t => A t * B t) (A' * B x + A x * B') x := by
  intro i j
  have h := HasDerivAt.fun_sum (u := Finset.univ)
    (fun k _ => (hA i k).fun_mul (hB k j))
  simpa only [Matrix.mul_apply, Matrix.add_apply, Finset.sum_add_distrib] using h
```

This is the product rule $(AB)'=A'B+AB'$, with the order of the factors kept. The proof differentiates the sum $\sum_k A_{ik}B_{kj}$ term by term.

```lean
/-- An S-orthonormal eigenbasis with real energies forces both the Hamiltonian and the overlap
to be Hermitian, and it is complete: `∑ ψ_k ψ_k† S = 1`. -/
theorem IsEigenbasis.hermitian_complete {H S Ψ : Matrix n n ℂ} {e : n → ℝ}
    (hb : IsEigenbasis H S Ψ e) :
    H.IsHermitian ∧ S.IsHermitian ∧ Ψ * (Ψᴴ * S) = 1 := by
  have hc : Ψ * (Ψᴴ * S) = 1 := mul_eq_one_comm.1 hb.ortho
  have hc' : Sᴴ * Ψ * Ψᴴ = 1 := by
    have h := congrArg conjTranspose hc
    simpa only [conjTranspose_mul, conjTranspose_conjTranspose, conjTranspose_one] using h
  have hS : Sᴴ = S := by
    calc Sᴴ = Sᴴ * (Ψ * (Ψᴴ * S)) := by rw [hc, mul_one]
      _ = (Sᴴ * Ψ * Ψᴴ) * S := by noncomm_ring
      _ = S := by rw [hc', one_mul]
  -- spectral form of the Hamiltonian
  have hH : H = S * Ψ * diagonal (fun k => (e k : ℂ)) * (Ψᴴ * S) := by
    rw [← hb.eigen, mul_assoc, hc, mul_one]
  have hD : (diagonal (fun k => (e k : ℂ)))ᴴ = diagonal (fun k => (e k : ℂ)) := by
    rw [diagonal_conjTranspose]
    congr 1
    funext k
    exact Complex.conj_ofReal (e k)
  refine ⟨?_, hS, hc⟩
  change Hᴴ = H
  rw [hH]
  simp only [conjTranspose_mul, conjTranspose_conjTranspose, hS, hD, mul_assoc]
```

Hermiticity is proved here, not assumed. Since $\Psi$ is square, $\Psi^\dagger S\Psi=1$ also gives completeness, $\Psi\Psi^\dagger S=1$. Its adjoint is $S^\dagger\Psi\Psi^\dagger=1$, and therefore

$$S^\dagger=S^\dagger(\Psi\Psi^\dagger S)=(S^\dagger\Psi\Psi^\dagger)S=S.$$

Then $H=S\Psi E\Psi^\dagger S$ is Hermitian because $E$ is real. The `calc` block is this chain of equalities.

```lean
/-- If the orbitals change as `Ψ' = Ψ U`, conservation of S-orthonormality fixes the Hermitian
part of `U` through the change of the overlap. -/
theorem orthonormality_response {H S Ψ : ℝ → Matrix n n ℂ} {e : ℝ → n → ℝ}
    {S' U : Matrix n n ℂ} {x : ℝ} (hb : ∀ t, IsEigenbasis (H t) (S t) (Ψ t) (e t))
    (hS : MatHasDerivAt S S' x) (hΨ : MatHasDerivAt Ψ (Ψ x * U) x) :
    U + Uᴴ = -inBasis (Ψ x) S' := by
  have hΨc : MatHasDerivAt (fun t => (Ψ t)ᴴ) (Ψ x * U)ᴴ x := fun i j => (hΨ j i).star
  have h := (hΨc.mul hS).mul hΨ
  have hc : MatHasDerivAt (fun t => (Ψ t)ᴴ * S t * Ψ t) 0 x := by
    intro i j
    simp only [(hb _).ortho]
    exact hasDerivAt_const x _
  have h0 : ((Ψ x * U)ᴴ * S x + (Ψ x)ᴴ * S') * Ψ x + (Ψ x)ᴴ * S x * (Ψ x * U) = 0 := by
    ext i j
    exact (h i j).unique (hc i j)
  have key : ((Ψ x * U)ᴴ * S x + (Ψ x)ᴴ * S') * Ψ x + (Ψ x)ᴴ * S x * (Ψ x * U)
      = Uᴴ * ((Ψ x)ᴴ * S x * Ψ x) + (Ψ x)ᴴ * S' * Ψ x + ((Ψ x)ᴴ * S x * Ψ x) * U := by
    rw [conjTranspose_mul]
    noncomm_ring
  rw [key, (hb x).ortho, mul_one, one_mul] at h0
  rw [eq_neg_iff_add_eq_zero]
  refine Eq.trans ?_ h0
  unfold inBasis
  abel
```

Write the orbital response as $\Psi'=\Psi U$. Differentiating $\Psi^\dagger S\Psi=1$ gives

$$U^\dagger(\Psi^\dagger S\Psi)+\Psi^\dagger S'\Psi+(\Psi^\dagger S\Psi)U=0,$$

that is, $U+U^\dagger=-S^1$. In the proof, `unique` equates two derivatives of the same function, and `noncomm_ring` rearranges the matrix products.

```lean
/-- If the orbitals change as `Ψ' = Ψ U`, the diagonal matrix `E` of energies has the derivative
`U† E + Ψ† H' Ψ + E U`. -/
theorem energy_response {H S Ψ : ℝ → Matrix n n ℂ} {e : ℝ → n → ℝ}
    {H' U : Matrix n n ℂ} {x : ℝ} (hb : ∀ t, IsEigenbasis (H t) (S t) (Ψ t) (e t))
    (hH : MatHasDerivAt H H' x) (hΨ : MatHasDerivAt Ψ (Ψ x * U) x) :
    MatHasDerivAt (fun t => diagonal (fun k => (e t k : ℂ)))
      (Uᴴ * diagonal (fun k => (e x k : ℂ)) + inBasis (Ψ x) H'
        + diagonal (fun k => (e x k : ℂ)) * U) x := by
  have hE : ∀ t, diagonal (fun k => (e t k : ℂ)) = (Ψ t)ᴴ * H t * Ψ t := by
    intro t
    rw [mul_assoc, (hb t).eigen, ← mul_assoc, ← mul_assoc, (hb t).ortho, one_mul]
  have hΨc : MatHasDerivAt (fun t => (Ψ t)ᴴ) (Ψ x * U)ᴴ x := fun i j => (hΨ j i).star
  have h := (hΨc.mul hH).mul hΨ
  have key : Uᴴ * ((Ψ x)ᴴ * H x * Ψ x) + inBasis (Ψ x) H' + ((Ψ x)ᴴ * H x * Ψ x) * U
      = ((Ψ x * U)ᴴ * H x + (Ψ x)ᴴ * H') * Ψ x + (Ψ x)ᴴ * H x * (Ψ x * U) := by
    rw [conjTranspose_mul, inBasis]
    noncomm_ring
  simp only [hE]
  rw [key]
  exact h
```

The eigenbasis relations give $E=\Psi^\dagger H\Psi$. The product rule then yields

$$E'=U^\dagger E+H^1+EU.$$

The levels are thereby shown to be differentiable, which was not among the hypotheses.

```lean
/-- The density matrix as the product of orbitals, occupations and adjoint orbitals. -/
theorem density_eq (f : ℝ → ℝ) (Ψ : Matrix n n ℂ) (e : n → ℝ) :
    density f Ψ e = Ψ * diagonal (fun k => (f (e k) : ℂ)) * Ψᴴ := by
  ext i j
  rw [Matrix.mul_apply]
  simp only [density, Matrix.sum_apply, Matrix.smul_apply, vecMulVec_apply, smul_eq_mul,
    mul_diagonal, conjTranspose_apply]
  exact Finset.sum_congr rfl (fun k _ => by ring)
```

With $F=\mathrm{diag}(f_k)$, the sum over orbitals becomes $P=\Psi F\Psi^\dagger$, a form to which the product rule applies.

## The derivative of the density matrix

```lean
/-- Density-matrix response with a moving overlap: for distinct energies the derivative of
`∑ f(e_k) ψ_k ψ_k†` is `∑ ψ_m C_mk ψ_k†` with `C` the response coefficients. -/
theorem density_response {H S Ψ : ℝ → Matrix n n ℂ} {e : ℝ → n → ℝ} {f : ℝ → ℝ}
    {H' S' Ψ' : Matrix n n ℂ} {x : ℝ} (hb : ∀ t, IsEigenbasis (H t) (S t) (Ψ t) (e t))
    (hH : MatHasDerivAt H H' x) (hS : MatHasDerivAt S S' x) (hΨ : MatHasDerivAt Ψ Ψ' x)
    (hd : Function.Injective (e x)) (hf : ∀ k, DifferentiableAt ℝ f (e x k)) :
    MatHasDerivAt (fun t => density f (Ψ t) (e t))
      (Ψ x * responseCoeff f (e x) (inBasis (Ψ x) H') (inBasis (Ψ x) S') * (Ψ x)ᴴ) x := by
  -- expand the orbital response in the orbitals
  obtain ⟨U, hU⟩ : ∃ U, Ψ' = Ψ x * U :=
    ⟨(Ψ x)ᴴ * S x * Ψ', by rw [← mul_assoc, (hb x).hermitian_complete.2.2, one_mul]⟩
  subst hU
  have hN : ∀ m k, U m k + star (U k m) = -inBasis (Ψ x) S' m k := fun m k =>
    congrFun (congrFun (orthonormality_response hb hS hΨ) m) k
  have hE : ∀ m k, HasDerivAt (fun t => diagonal (fun l => (e t l : ℂ)) m k)
      (star (U k m) * e x k + inBasis (Ψ x) H' m k + e x m * U m k) x := by
    intro m k
    simpa only [Matrix.add_apply, mul_diagonal, diagonal_mul, conjTranspose_apply]
      using energy_response hb hH hΨ m k
  generalize inBasis (Ψ x) H' = h1 at *
  generalize inBasis (Ψ x) S' = s1 at *
  -- diagonal part: slopes of the levels and of the occupations
  have hocc : ∀ k, HasDerivAt (fun t => (f (e t k) : ℂ))
      (((deriv f (e x k) : ℝ) : ℂ) * (h1 k k - e x k * s1 k k)) x := by
    intro k
    have h := hE k k
    simp only [diagonal_apply_eq] at h
    have hl : HasDerivAt (fun t => (e t k : ℂ)) (h1 k k - e x k * s1 k k) x :=
      h.congr_deriv (by linear_combination (e x k : ℂ) * hN k k)
    have hr : HasDerivAt (fun t => e t k) (h1 k k - e x k * s1 k k).re x :=
      Complex.reCLM.hasFDerivAt.comp_hasDerivAt x hl
    have hw := hr.ofReal_comp.unique hl
    have hfk : HasDerivAt f (deriv f (e x k)) ((fun t => e t k) x) := (hf k).hasDerivAt
    exact (hfk.comp x hr).ofReal_comp.congr_deriv (by rw [Complex.ofReal_mul, hw])
  -- off-diagonal part: mixing of the orbitals
  have hmix : ∀ m k, m ≠ k →
      ((e x k : ℂ) - e x m) * U m k = h1 m k - e x k * s1 m k := by
    intro m k hmk
    have h := hE m k
    simp only [diagonal_apply_ne _ hmk] at h
    have h0 := h.unique (hasDerivAt_const x (0 : ℂ))
    linear_combination (e x k : ℂ) * hN m k - h0
  have hF : MatHasDerivAt (fun t => diagonal (fun k => (f (e t k) : ℂ)))
      (diagonal (fun k => ((deriv f (e x k) : ℝ) : ℂ) * (h1 k k - e x k * s1 k k))) x := by
    intro i j
    by_cases hij : i = j
    · subst hij
      simp only [diagonal_apply_eq]
      exact hocc i
    · simp only [diagonal_apply_ne _ hij]
      exact hasDerivAt_const x _
  have hC : U * diagonal (fun k => (f (e x k) : ℂ))
      + diagonal (fun k => ((deriv f (e x k) : ℝ) : ℂ) * (h1 k k - e x k * s1 k k))
      + diagonal (fun k => (f (e x k) : ℂ)) * Uᴴ = responseCoeff f (e x) h1 s1 := by
    ext m k
    simp only [Matrix.add_apply, mul_diagonal, diagonal_mul, conjTranspose_apply,
      responseCoeff, Matrix.of_apply]
    by_cases hmk : m = k
    · subst hmk
      rw [diagonal_apply_eq, if_pos rfl]
      linear_combination (f (e x m) : ℂ) * hN m m
    · have hne : (e x k : ℂ) - e x m ≠ 0 :=
        sub_ne_zero.2 (fun h => hmk (hd (Complex.ofReal_injective h)).symm)
      rw [diagonal_apply_ne _ hmk, if_neg hmk, eq_div_iff hne]
      linear_combination (f (e x m) : ℂ) * ((e x k : ℂ) - e x m) * hN m k
        + ((f (e x k) : ℂ) - f (e x m)) * hmix m k hmk
  have hΨc : MatHasDerivAt (fun t => (Ψ t)ᴴ) (Ψ x * U)ᴴ x := fun i j => (hΨ j i).star
  have h := (hΨ.mul hF).mul hΨc
  simp only [density_eq]
  rw [← hC]
  convert h using 1
  rw [conjTranspose_mul]
  noncomm_ring
```

The hypotheses are those of the opening: `hb` is the eigenbasis at every $t$, `hd` states that the levels at $x$ are distinct, and `hf` that $f$ is differentiable at each of them.

By completeness, $\Psi'=\Psi U$ with $U=\Psi^\dagger S\Psi'$. The two preceding responses read, entry by entry,

$$U_{mk}+U_{km}^*=-S^1_{mk},\qquad E'_{mk}=U_{km}^*e_k+H^1_{mk}+e_mU_{mk}.$$

Eliminating $U_{km}^*$ gives

$$E'_{mk}=H^1_{mk}-e_kS^1_{mk}-(e_k-e_m)U_{mk}.$$

On the diagonal this is the level slope $e_k'=H^1_{kk}-e_kS^1_{kk}$, and the chain rule gives $F'_{kk}=f'_ke'_k$ (`hocc`). Off the diagonal $E'_{mk}=0$, so $(e_k-e_m)U_{mk}=H^1_{mk}-e_kS^1_{mk}$ (`hmix`).

Differentiating $P=\Psi F\Psi^\dagger$ gives $P'=\Psi C\Psi^\dagger$ with $C=UF+F'+FU^\dagger$. For $m\ne k$,

$$C_{mk}=f_kU_{mk}+f_mU_{km}^*=(f_k-f_m)U_{mk}-f_mS^1_{mk}.$$

Inserting $U_{mk}$ over the common denominator $e_k-e_m$, the factor multiplying $-S^1_{mk}$ in the numerator is

$$(f_k-f_m)e_k+f_m(e_k-e_m)=f_ke_k-f_me_m,$$

as claimed. On the diagonal,

$$C_{kk}=f_k(U_{kk}+U_{kk}^*)+f'_ke'_k=-f_kS^1_{kk}+f'_k(H^1_{kk}-e_kS^1_{kk}).$$

The step `hC` is this evaluation. Each `linear_combination` names the equations to be added and their factors, and Lean checks the remaining algebra.

The theorem takes a differentiable $\Psi$ as given. An alternative model would start from Hermitian $H(t)$ and positive definite $S(t)$ and construct the orbitals. That would remove the assumption on $\Psi$. The present proof could then be reused after showing that distinct levels admit differentiable orbitals with suitably chosen phases.

## Projection, merging levels and a two-level family

```lean
/-- The coefficients of an operator `∑ ψ_m C_mk ψ_k†` are recovered by projecting it with
`ψ_m† S` from the left and `S ψ_k` from the right. -/
theorem IsEigenbasis.coefficients {H S Ψ : Matrix n n ℂ} {e : n → ℝ}
    (hb : IsEigenbasis H S Ψ e) (C : Matrix n n ℂ) :
    Ψᴴ * S * (Ψ * C * Ψᴴ) * (S * Ψ) = C := by
  calc Ψᴴ * S * (Ψ * C * Ψᴴ) * (S * Ψ) = (Ψᴴ * S * Ψ) * C * (Ψᴴ * S * Ψ) := by noncomm_ring
    _ = C := by rw [hb.ortho, one_mul, mul_one]
```

Projecting with $\Psi^\dagger S$ and $S\Psi$ recovers the coefficients:

$$\Psi^\dagger S(\Psi C\Psi^\dagger)S\Psi=(\Psi^\dagger S\Psi)\,C\,(\Psi^\dagger S\Psi)=C.$$

The $C$ in $P'=\Psi C\Psi^\dagger$ is therefore unique.

```lean
/-- When two energies merge, the off-diagonal response expression tends to the diagonal one, at
fixed matrix elements `h` and `s`. -/
theorem coefficient_limit {f : ℝ → ℝ} {a : ℝ} (hf : DifferentiableAt ℝ f a) (h s : ℂ) :
    Filter.Tendsto
      (fun b : ℝ => (((f b : ℂ) - f a) * h - ((f b : ℂ) * b - f a * a) * s) / ((b : ℂ) - a))
      (𝓝[≠] a)
      (𝓝 (((deriv f a : ℝ) : ℂ) * h - ((f a : ℂ) + a * (deriv f a : ℝ)) * s)) := by
  have hfc := hf.hasDerivAt.ofReal_comp
  have hid : HasDerivAt (fun b : ℝ => (b : ℂ)) ((1 : ℝ) : ℂ) a := (hasDerivAt_id a).ofReal_comp
  have hg : HasDerivAt (fun b : ℝ => (f b : ℂ) * h - (f b : ℂ) * b * s)
      (((deriv f a : ℝ) : ℂ) * h - ((f a : ℂ) + a * (deriv f a : ℝ)) * s) a :=
    ((hfc.mul_const h).fun_sub ((hfc.fun_mul hid).mul_const s)).congr_deriv
      (by push_cast; ring)
  refine (hasDerivAt_iff_tendsto_slope.1 hg).congr (fun b => ?_)
  simp only [slope, vsub_eq_sub, Complex.real_smul, Complex.ofReal_inv, Complex.ofReal_sub]
  ring
```

Fix two numbers $h$ and $s$, and set $g(b)=f(b)h-f(b)\,b\,s$. The off-diagonal expression with energies $a$ and $b$ is the slope $[g(b)-g(a)]/(b-a)$. As $b\to a$ with $b\ne a$, it tends to

$$g'(a)=f'(a)h-(f(a)+af'(a))s,$$

which is the diagonal form. This is a limit of the expression at fixed matrix elements; the response theorem itself still requires distinct levels.

```lean
/-- A two-level family with energies 1 and 2 in which Hamiltonian, overlap and orbitals all move
satisfies the eigenbasis, differentiability and distinctness conditions at every `x`. -/
theorem density_response_witness (x : ℝ) :
    (∀ t : ℝ, IsEigenbasis !![1, -(t : ℂ); -(t : ℂ), 2 + (t : ℂ) ^ 2]
      !![1, -(t : ℂ); -(t : ℂ), 1 + (t : ℂ) ^ 2] !![1, (t : ℂ); 0, 1] ![1, 2]) ∧
    MatHasDerivAt (fun t : ℝ => !![1, -(t : ℂ); -(t : ℂ), 2 + (t : ℂ) ^ 2])
      !![0, -1; -1, 2 * (x : ℂ)] x ∧
    MatHasDerivAt (fun t : ℝ => !![1, -(t : ℂ); -(t : ℂ), 1 + (t : ℂ) ^ 2])
      !![0, -1; -1, 2 * (x : ℂ)] x ∧
    MatHasDerivAt (fun t : ℝ => !![1, (t : ℂ); 0, 1]) !![0, 1; 0, 0] x ∧
    Function.Injective (![1, 2] : Fin 2 → ℝ) := by
  have ht : HasDerivAt (fun t : ℝ => (t : ℂ)) 1 x :=
    HasDerivAt.congr_deriv (f := fun t : ℝ => (t : ℂ)) (hasDerivAt_id x).ofReal_comp
      Complex.ofReal_one
  have hq : ∀ c : ℂ, HasDerivAt (fun t : ℝ => c + (t : ℂ) ^ 2) (2 * (x : ℂ)) x := fun c =>
    ((ht.fun_pow 2).const_add c).congr_deriv (by simp)
  refine ⟨fun t => ⟨?_, ?_⟩, ?_, ?_, ?_, ?_⟩
  · ext i j
    fin_cases i <;> fin_cases j <;> simp [Matrix.mul_apply, Fin.sum_univ_succ]
    ring
  · ext i j
    fin_cases i <;> fin_cases j <;> simp [Matrix.mul_apply, Fin.sum_univ_succ]
    ring
  · intro i j
    fin_cases i <;> fin_cases j
    exacts [hasDerivAt_const x (1 : ℂ), ht.fun_neg, ht.fun_neg, hq 2]
  · intro i j
    fin_cases i <;> fin_cases j
    exacts [hasDerivAt_const x (1 : ℂ), ht.fun_neg, ht.fun_neg, hq 1]
  · intro i j
    fin_cases i <;> fin_cases j
    exacts [hasDerivAt_const x (1 : ℂ), ht, hasDerivAt_const x (0 : ℂ),
      hasDerivAt_const x (1 : ℂ)]
  · intro i j h
    fin_cases i <;> fin_cases j <;> simp_all

end

end OverlapDensityResponse
```

The last theorem gives a concrete case with levels 1 and 2 and orbitals $(1,0)^T$ and $(t,1)^T$, in which $H$, $S$ and $\Psi$ all change with $t$. It satisfies the conditions on the matrices and levels at every $x$, and any $f$ differentiable at 1 and 2 supplies the rest. The proof checks the four entries of each matrix in turn.

```lean
#print axioms OverlapDensityResponse.density_response
#print axioms OverlapDensityResponse.IsEigenbasis.coefficients
#print axioms OverlapDensityResponse.coefficient_limit
```

```
'OverlapDensityResponse.density_response' depends on axioms: [propext, Classical.choice, Quot.sound]
'OverlapDensityResponse.IsEigenbasis.coefficients' depends on axioms: [propext, Classical.choice, Quot.sound]
'OverlapDensityResponse.coefficient_limit' depends on axioms: [propext, Classical.choice, Quot.sound]
```
